import Mathlib

/-!
# Scratch counts on polished copper wafers with an uncertain scratch density

Copper wafers are polished with the same pad and inspected for scratches. The mean number of scratches per unit area, λ, is unknown but the same for all wafers. Given λ, the count in an inspected area is Poisson with mean λ times that area, and counts in disjoint areas are independent. The knowledge of λ is described by a gamma density with shape a and rate b, proportional to λ^(a−1) e^(−bλ); b has the unit of an area. In posterior_mean_as_weighted_average, this is the density before inspection, A is the total inspected area and kk the total number of scratches found there. In the other two theorems, a and b are the shape and rate at the time of the forecast, after any earlier inspection, w is the inspected area of each new wafer and j the number of new wafers.
-/

open Real

namespace ScratchCountsOnPolishedCopperWafers

/-- The average of the prior mean a/b and the observed scratch density kk/A, with weights b/(b + A) and A/(b + A), equals the posterior mean (a + kk)/(b + A). -/
theorem posterior_mean_as_weighted_average (a b A kk : ℝ) (ha : 0 < a) (hb : 0 < b) (hA : 0 < A) (hkk : 0 < kk) :
    b / (b + A) * (a / b) + A / (b + A) * (kk / A) = (a + kk) / (b + A) := by
  field_simp

/-- The covariance of the scratch counts on two new wafers, divided by the variance of the count on one wafer, equals w/(b + w). -/
theorem correlation_between_two_wafer_counts (a b w : ℝ) (ha : 0 < a) (hb : 0 < b) (hw : 0 < w) :
    w ^ 2 * a / b ^ 2 / (w * a / b * (1 + w / b)) = w / (b + w) := by
  field_simp

/-- The j single-wafer variances and the j(j − 1) covariances between wafers add up to the forecast variance for the total area j·w. -/
theorem lot_variance_from_variances_and_covariances (a b w j : ℝ) (ha : 0 < a) (hb : 0 < b) (hw : 0 < w) (hj : 0 < j) :
    j * (w * a / b + w ^ 2 * a / b ^ 2) + j * (j - 1) * w ^ 2 * a / b ^ 2 = j * w * a / b * (1 + j * w / b) := by
  ring

end ScratchCountsOnPolishedCopperWafers
